import Mathlib

/-!
# Background trigger rate of a two-photon coincidence window

A coincidence circuit receives a Poisson stream of photons of constant total rate r. A photon finding it idle opens a window of fixed length d; the first further photon inside gives the window's only trigger. The window always runs its full length, then the circuit is idle again.

The age a is the time since a window opened, and P0 is the stationary idle probability. The stationary probability densities in age are u(a) = r·P0·exp(−r·a) for untriggered windows and v(a) = r·P0·(1 − exp(−r·a)) for triggered ones.

At time t after an idle start, the idle probability is the sum of the terms [r·(t − k·d)]^k·exp(−r·(t − k·d))/k! over integers 0 ≤ k ≤ t/d.

With y = r·d, the mean photon number in an interval of length d, the long-run number of triggers per photon is (1 − exp(−y))/(1 + y).
-/

open Real

namespace BackgroundTriggerRateOfATwo

/-- The stationary density of untriggered windows, u(a) = r·P0·exp(−r·a), satisfies du/da = −r·u. -/
theorem untriggered_density_age_derivative (r a P0 : ℝ) (hr : 0 < r) (ha : 0 < a) (hP0 : 0 < P0) :
    deriv (fun a ↦ r * P0 * exp ((-r) * a)) a = (-r) * (r * P0 * exp ((-r) * a)) := by
  have hder : HasDerivAt (fun a ↦ r * P0 * exp ((-r) * a)) _ a :=
    ((hasDerivAt_id' _).const_mul (-r)).exp.const_mul (r * P0)
  rw [hder.deriv]
  ring

/-- The stationary density of triggered windows, v(a) = r·P0·(1 − exp(−r·a)), satisfies dv/da = r·u, where u is the density of untriggered windows. -/
theorem triggered_density_age_derivative (r a P0 : ℝ) (hr : 0 < r) (ha : 0 < a) (hP0 : 0 < P0) :
    deriv (fun a ↦ r * P0 * (1 - exp ((-r) * a))) a = r * (r * P0 * exp ((-r) * a)) := by
  have hder : HasDerivAt (fun a ↦ r * P0 * (1 - exp ((-r) * a))) _ a :=
    (((hasDerivAt_id' _).const_mul (-r)).exp.const_sub 1).const_mul (r * P0)
  rw [hder.deriv]
  ring

/-- The time derivative of the k = 3 term of the idle probability equals −r times that term plus r times the k = 2 term taken at the earlier time t − d. -/
theorem idle_probability_cubic_term_time_derivative (r d t : ℝ) (hr : 0 < r) (hd : 0 < d) (ht : 0 < t) :
    deriv (fun t ↦ (r * (t - 3 * d)) ^ 3 * exp ((-r) * (t - 3 * d)) / 6) t = (-r) * (r * (t - 3 * d)) ^ 3 * exp ((-r) * (t - 3 * d)) / 6 + r * (r * (t - 3 * d)) ^ 2 * exp ((-r) * (t - 3 * d)) / 2 := by
  have hder : HasDerivAt (fun t ↦ (r * (t - 3 * d)) ^ 3 * exp ((-r) * (t - 3 * d)) / 6) _ t :=
    (((((hasDerivAt_id' _).sub_const (3 * d)).const_mul r).fun_pow 3).fun_mul (((hasDerivAt_id' _).sub_const (3 * d)).const_mul (-r)).exp).div_const 6
  rw [hder.deriv]
  ring

/-- For y > 0, the number of triggers per photon, (1 − exp(−y))/(1 + y), has the derivative ((2 + y)·exp(−y) − 1)/(1 + y)² with respect to the mean photon number y. -/
theorem triggers_per_photon_derivative (y : ℝ) (hy : 0 < y) :
    deriv (fun y ↦ (1 - exp (-y)) / (1 + y)) y = ((2 + y) * exp (-y) - 1) / (1 + y) ^ 2 := by
  have hder : HasDerivAt (fun y ↦ (1 - exp (-y)) / (1 + y)) _ y :=
    ((hasDerivAt_id' _).fun_neg.exp.const_sub 1).fun_div ((hasDerivAt_id' _).const_add 1) (by positivity)
  rw [hder.deriv]
  ring

end BackgroundTriggerRateOfATwo
